import Mathlib

/-!
# Calculus steps for an electron slowing down at the Bethe rate

An electron loses kinetic energy E continuously along its path length s in a homogeneous target. The premise is the non-relativistic Bethe law −dE/ds = S(E) = (CC/E)·ln(aa·E/JJ). Here JJ is the target's mean excitation energy, aa is a numerical constant (1.166 physically, any positive number in the theorems), and CC = nq⁴/(8πε₀²) is the prefactor, with n the target's electron density, q the elementary charge and ε₀ the vacuum permittivity. JJ and CC are constant along the track.

The variable y = aa·E/JJ is the dimensionless energy, so E = JJ·y/aa, and ll stands for the length JJ²/(aa²·CC). All these quantities are positive. In the theorems, log is the natural logarithm and deriv is the derivative with respect to y; derivatives along the path are not formalised, and dy/ds enters as the expression −ln y/(ll·y).
-/

open Real

namespace CalculusStepsForAnElectronSlowing

/-- The Bethe stopping power at the energy E = JJ·y/aa, multiplied by aa/JJ, equals ln y divided by the product of y and the length JJ²/(aa²·CC). -/
theorem scaled_stopping_power_in_dimensionless_energy (aa JJ CC y : ℝ) (haa : 0 < aa) (hJJ : 0 < JJ) (hCC : 0 < CC) (hy : 0 < y) :
    aa / JJ * (CC / (JJ * y / aa) * log (aa * (JJ * y / aa) / JJ)) = log y / (JJ ^ 2 / (aa ^ 2 * CC) * y) := by
  field_simp

/-- The derivative of y² with respect to y, multiplied by the Bethe expression −ln y/(ll·y) for dy/ds, equals −2·ln y/ll. This product is the chain-rule expression for the rate of change of y² along the path. -/
theorem deriv_squared_energy_times_slowing_rate (ll y : ℝ) (hll : 0 < ll) (hy : 0 < y) :
    deriv (fun y ↦ y ^ 2) y * ((-log y) / (ll * y)) = (-2) * log y / ll := by
  have hder : HasDerivAt (fun y ↦ y ^ 2) _ y :=
    (hasDerivAt_id' _).fun_pow 2
  rw [hder.deriv]
  field_simp
  ring

/-- For y > 0, the function ln y/y, to which the Bethe stopping power is proportional, has the derivative (1 − ln y)/y² with respect to the dimensionless energy y. -/
theorem deriv_of_stopping_power_shape (y : ℝ) (hy : 0 < y) :
    deriv (fun y ↦ log y / y) y = (1 - log y) / y ^ 2 := by
  have hder : HasDerivAt (fun y ↦ log y / y) _ y :=
    ((hasDerivAt_id' _).log (by positivity)).fun_div (hasDerivAt_id' _) (by positivity)
  rw [hder.deriv]
  field_simp

end CalculusStepsForAnElectronSlowing
